import Mathlib

/-!
# Vogel–Fulcher–Tammann and Williams–Landel–Ferry laws: reference temperature, fragility and dielectric loss peak

The relaxation time τ follows the Vogel–Fulcher–Tammann (VFT) law τ = tau0·exp(B/(T − T0)) at temperatures T > T0, with positive constants tau0, B and T0. The strength parameter is D = B/T0. For a reference temperature Tg > T0, let y = Tg − T0 and u = Tg/T. The Williams–Landel–Ferry (WLF) law reads log₁₀(τ(T)/τ(Tg)) = −C1·(T − Tg)/(C2 + T − Tg), with C2 = y and C1 = B/(y·ln 10). The symbols v and w are temperatures minus Tg. The fragility is the derivative of log₁₀ τ with respect to u at u = 1. For Debye relaxation of constant strength, the dielectric loss at fixed frequency f peaks at the temperature where 2πfτ = 1; x is this peak temperature minus T0. In the theorems, log is the natural logarithm.
-/

open Real

namespace VogelFulcherTammannAndWilliamsLandel

/-- The WLF expression at v minus its value at w is again a WLF expression, now with the reference temperature Tg + w. Its constants are C1·C2/(C2 + w) and C2 + w. -/
theorem wlf_change_of_reference_temperature (C1 C2 v w : ℝ) (hC1 : 0 < C1) (hC2 : 0 < C2) (hv : 0 < v) (hw : 0 < w)
    (hne : C2 + w + (v - w) ≠ 0) :
    (-C1) * v / (C2 + v) + C1 * w / (C2 + w) = (-(C1 * C2 / (C2 + w))) * (v - w) / (C2 + w + (v - w)) := by
  field_simp
  ring

/-- The fragility of the VFT law is B/(y·ln 10) · (T0 + y)/y, which is C1·Tg/C2. -/
theorem fragility_of_vft_law (T0 B y : ℝ) (hT0 : 0 < T0) (hB : 0 < B) (hy : 0 < y) (hne : log 10 ≠ 0)
    (hne1 : (T0 + y) / 1 - T0 ≠ 0) (hne2 : y * log 10 ≠ 0) :
    deriv (fun u ↦ B / ((T0 + y) / u - T0) / log 10) 1 = B / (y * log 10) * (T0 + y) / y := by
  have hder : HasDerivAt (fun u ↦ B / ((T0 + y) / u - T0) / log 10) _ 1 :=
    ((hasDerivAt_const _ B).fun_div (((hasDerivAt_const _ (T0 + y)).fun_div (hasDerivAt_id' _) (by positivity)).sub_const T0) (by positivity)).div_const (log 10)
  rw [hder.deriv]
  ring

/-- With the reference temperature Tg = T0 + D·T0/(C1·ln 10), the fragility of the VFT law is C1 + C1²·ln 10/D. -/
theorem fragility_from_strength_parameter (T0 D C1 : ℝ) (hT0 : 0 < T0) (hD : 0 < D) (hC1 : 0 < C1) (hne : log 10 ≠ 0)
    (hne1 : (T0 + D * T0 / (C1 * log 10)) / 1 - T0 ≠ 0) (hne2 : C1 * log 10 ≠ 0) :
    deriv (fun u ↦ D * T0 / ((T0 + D * T0 / (C1 * log 10)) / u - T0) / log 10) 1 = C1 + C1 ^ 2 * log 10 / D := by
  have hder : HasDerivAt (fun u ↦ D * T0 / ((T0 + D * T0 / (C1 * log 10)) / u - T0) / log 10) _ 1 :=
    ((hasDerivAt_const _ (D * T0)).fun_div (((hasDerivAt_const _ (T0 + D * T0 / (C1 * log 10))).fun_div (hasDerivAt_id' _) (by positivity)).sub_const T0) (by positivity)).div_const (log 10)
  rw [hder.deriv]
  grind

/-- For the VFT law, the derivative of log₁₀ f with respect to the temperature of the dielectric loss peak is B/(x²·ln 10). -/
theorem slope_of_log_frequency_against_loss_peak_temperature (T0 B x tau0 : ℝ) (hT0 : 0 < T0) (hB : 0 < B) (hx : 0 < x) (htau0 : 0 < tau0)
    (hne : log 10 ≠ 0) (hne1 : T0 + x - T0 ≠ 0) (hne2 : x ^ 2 * log 10 ≠ 0) :
    deriv (fun T ↦ log (exp ((-B) / (T - T0)) / (2 * π * tau0)) / log 10) (T0 + x) = B / (x ^ 2 * log 10) := by
  have hder : HasDerivAt (fun T ↦ log (exp ((-B) / (T - T0)) / (2 * π * tau0)) / log 10) _ (T0 + x) :=
    ((((hasDerivAt_const _ (-B)).fun_div ((hasDerivAt_id' _).sub_const T0) (by positivity)).exp.div_const (2 * π * tau0)).log (by positivity)).div_const (log 10)
  rw [hder.deriv]
  field_simp
  ring

/-- If the loss peak lies w above the reference temperature when the frequency is raised by L = C1·w/(C2 + w) decades, then w = C2·L/(C1 − L). -/
theorem loss_peak_temperature_shift_from_frequency_decades (C1 C2 w : ℝ) (hC1 : 0 < C1) (hC2 : 0 < C2) (hw : 0 < w)
    (hne : C1 - C1 * w / (C2 + w) ≠ 0) :
    C2 * (C1 * w / (C2 + w)) / (C1 - C1 * w / (C2 + w)) = w := by
  grind

end VogelFulcherTammannAndWilliamsLandel
